import Mathlib

/-!
# Confinement energy of an electron in a wire: response to diameter and mass

An electron in a parabolic band, with transverse effective masses m_y and m_z, moves in a straight hard-walled wire of circular section. Its confinement energy E₁ is the lowest subband edge. For isotropic mass, E₁ is proportional to 1/x², where x is the diameter in a fixed unit of length; log is the natural logarithm.

Starting from the isotropic wire, of energy E_ref, multiply m_z by a factor rr > 0, keeping the section and m_y fixed. An area-preserving rescaling of the coordinates makes the mass isotropic, √rr times its original value, and turns the circle into an ellipse of axis ratio √rr. Hence E₁/E_ref = F/√rr, where the shape factor F is the ellipse's energy divided by that of a disc of equal area and mass. The disc's ground state, stretched onto the ellipse as a trial function, gives F ≤ (√rr + 1/√rr)/2.
-/

open Real

namespace ConfinementEnergyOfAnElectronIn

/-- For a positive diameter x, x times the derivative of log(1/x²) with respect to x equals −2. That is, the factor 1/x² in the confinement energy has logarithmic slope −2 with respect to the diameter. -/
theorem log_slope_of_inverse_square_diameter_eq_neg_two (x : ℝ) (hx : 0 < x) :
    x * deriv (fun x ↦ log (1 / x ^ 2)) x = -2 := by
  have hder : HasDerivAt (fun x ↦ log (1 / x ^ 2)) _ x :=
    ((hasDerivAt_const _ 1).fun_div ((hasDerivAt_id' _).fun_pow 2) (by positivity)).log (by positivity)
  rw [hder.deriv]
  field_simp
  ring

/-- For a positive mass factor rr, the upper bound on E₁/E_ref, (√rr + 1/√rr)/(2√rr), equals (1 + 1/rr)/2. This is the arithmetic mean of the two inverse masses, in units of the original inverse mass. -/
theorem energy_ratio_upper_bound_eq_mean_of_inverse_masses (rr : ℝ) (hrr : 0 < rr) :
    (√rr + 1 / √rr) / (2 * √rr) = (1 + 1 / rr) / 2 := by
  field_simp
  rw [Real.sq_sqrt (by positivity)]
  ring

end ConfinementEnergyOfAnElectronIn
